import Mathlib

/-!
# Ion–atom collision: inverse-square orbit and collinear collision with a moving atom

An ion with initial speed v collides elastically and nonrelativistically with a free atom; ms is the atom's mass divided by the ion's mass.

For an atom initially at rest and a repulsive potential C/r², the relative orbit is taken as r² = r0² + v²·tau², with polar angle φ = (bb/r0)·arctan(v·tau/r0). Here r is the separation, bb the impact parameter, r0 the distance of closest approach, and tau the time since closest approach.

In a collinear collision the atom starts with velocity w along the beam. The centre of mass keeps its velocity and the relative velocity reverses, so the ion's final velocity is taken as v₁ = ((1 − ms)·v + 2·ms·w)/(1 + ms). Momentum conservation gives the atom's final velocity v₂ = (v + ms·w − v₁)/ms. The ion's final kinetic energy is proportional to v₁².
-/

open Real

namespace IonAtomCollisionInverseSquareOrbit

/-- For positive v, bb, r0 and tau, the derivative of the polar angle φ with respect to the time tau is bb·v/(r0² + v²·tau²), that is, bb·v/r² on the given orbit. -/
theorem inverse_square_orbit_angular_velocity (v bb r0 tau : ℝ) (hv : 0 < v) (hbb : 0 < bb) (hr0 : 0 < r0) (htau : 0 < tau) :
    deriv (fun tau ↦ bb / r0 * arctan (v * tau / r0)) tau = bb * v / (r0 ^ 2 + v ^ 2 * tau ^ 2) := by
  have hder : HasDerivAt (fun tau ↦ bb / r0 * arctan (v * tau / r0)) _ tau :=
    (((hasDerivAt_id' _).const_mul v).div_const r0).arctan.const_mul (bb / r0)
  rw [hder.deriv]
  field_simp

/-- For positive ms, v and w, the final velocities of the collinear collision satisfy v₁² + ms·v₂² = v² + ms·w², so the total kinetic energy is unchanged. -/
theorem collinear_final_velocities_conserve_kinetic_energy (ms v w : ℝ) (hms : 0 < ms) (hv : 0 < v) (hw : 0 < w) :
    (((1 - ms) * v + 2 * ms * w) / (1 + ms)) ^ 2 + ms * ((v + ms * w - ((1 - ms) * v + 2 * ms * w) / (1 + ms)) / ms) ^ 2 = v ^ 2 + ms * w ^ 2 := by
  field_simp
  ring

/-- For positive v and positive ms ≠ 1, the derivative of the ion's final energy in the collinear collision with respect to the atom's initial velocity w, taken at w = 0 and divided by the final energy at w = 0, is −4·ms/((ms − 1)·v). -/
theorem relative_sensitivity_of_ion_energy_to_atom_velocity (ms v : ℝ) (hms : 0 < ms) (hv : 0 < v) (hne : ((1 - ms) * v / (1 + ms)) ^ 2 ≠ 0)
    (hne1 : (ms - 1) * v ≠ 0) :
    deriv (fun w ↦ (((1 - ms) * v + 2 * ms * w) / (1 + ms)) ^ 2) 0 / ((1 - ms) * v / (1 + ms)) ^ 2 = (-4) * ms / ((ms - 1) * v) := by
  have hder : HasDerivAt (fun w ↦ (((1 - ms) * v + 2 * ms * w) / (1 + ms)) ^ 2) _ 0 :=
    ((((hasDerivAt_id' _).const_mul (2 * ms)).const_add ((1 - ms) * v)).div_const (1 + ms)).fun_pow 2
  rw [hder.deriv]
  grind

end IonAtomCollisionInverseSquareOrbit
